import Mathlib

/-!
# Steady phonon occupation and power with drifting electrons

Electrons in one parabolic subband, with a Fermi–Dirac distribution at temperature Te drifting at velocity v, exchange energy with longitudinal optical phonon modes of energy ħω. Each mode, of in-plane wavevector q, relaxes towards the lattice temperature with lifetime t_ph.

For one mode, y = (ħω − ħq·v)/(kTe) > 0, with k Boltzmann's constant, and Nn is any phonon number. Ns = 1/(exp y − 1) is the occupation towards which the electrons drive the mode, Nl its thermal occupation at the lattice temperature, and Nq its steady occupation. The net emission rate is G(Ns − Nq), and g = G·t_ph is the dimensionless coupling.

The total power passed to the lattice has a strong-coupling limit, g → ∞ for every mode. This limit is P₀ without drift and P₀(1 + dd) with drift, at the same Te, lattice temperature, modes and t_ph.
-/

open Real

namespace SteadyPhononOccupationAndPowerWith

/-- Phonon emission minus absorption, in units of the absorption rate per phonon, equals 1 − exp(−y) times the difference between the Bose occupation 1/(exp y − 1) and the phonon number Nn. -/
theorem net_emission_eq_factor_mul_occupation_difference (y Nn : ℝ) (hy : 0 < y) (hNn : 0 < Nn) (hne : exp y - 1 ≠ 0) :
    exp (-y) * (Nn + 1) - Nn = (1 - exp (-y)) * (1 / (exp y - 1) - Nn) := by
  simp only [Real.exp_add, Real.exp_sub, Real.exp_neg]
  field_simp
  ring

/-- At the occupation Nq = Nl + (Ns − Nl)g/(1 + g), net phonon emission by the electrons balances the decay of the mode towards the lattice temperature. -/
theorem steady_occupation_balances_emission_and_decay (g Ns Nl Nq : ℝ) (hg : 0 < g) (hNs : 0 < Ns) (hNl : 0 < Nl)
    (eNq : Nq = Nl + (Ns - Nl) * g / (1 + g)) :
    g * (Ns - Nq) = Nq - Nl := by
  subst eNq
  field_simp
  ring

/-- If all modes have the same coupling g, the power with drift is (1 + dd)g/(1 + g) times P₀. This ratio equals 1 at g = 1/dd. -/
theorem power_ratio_eq_one_at_coupling_inv_dd (dd : ℝ) (hdd : 0 < dd) :
    (1 + dd) * (1 / dd) / (1 + 1 / dd) = 1 := by
  field_simp
  ring

end SteadyPhononOccupationAndPowerWith
